import Mathlib

/-!
# Flash point of an alcohol–water mixture: flammability limit, vapour pressure and van Laar activity coefficients

A liquid flashes when its saturated vapour, mixed with air, reaches the lower flammability limit.

For two fuels burning completely, u1, u2 are their mole fractions in the gas and Q1, Q2 their molar heats of combustion. C is the burnt gas's heat capacity per mole of unburnt gas; dT is the limit flame temperature minus the unburnt gas temperature. With C and that flame temperature independent of composition, the single-fuel limits are C·dT/Q1 and C·dT/Q2.

With constant vaporization enthalpy ΔH and gas constant R, q = ΔH/R, and a pure liquid's vapour pressure p at temperature s obeys ln(p(s)/p(t1)) = q(1/t1 − 1/s), t1 being a reference temperature.

For n1 moles of isopropanol and n2 of water at temperature T, the van Laar model with parameters A, B assumes the excess Gibbs energy Gᴱ/RT = A·B·n1·n2/(A·n1 + B·n2). All variables are positive.
-/

open Real

namespace FlashPointOfAnAlcoholWater

/-- The sum of the two fuels' mole fractions, each divided by its single-fuel lower limit, equals the heat released, u1·Q1 + u2·Q2, divided by the heat C·dT needed to reach the limit flame temperature. -/
theorem sum_of_fuel_fractions_over_limits_eq_heat_ratio (u1 u2 Q1 Q2 C dT : ℝ) (hu1 : 0 < u1) (hu2 : 0 < u2) (hQ1 : 0 < Q1) (hQ2 : 0 < Q2)
    (hC : 0 < C) (hdT : 0 < dT) :
    u1 / (C * dT / Q1) + u2 / (C * dT / Q2) = (u1 * Q1 + u2 * Q2) / (C * dT) := by
  field_simp

/-- The derivative of the logarithmic vapour pressure ratio q(1/t1 − 1/s) with respect to the temperature s is q/s², the Clausius–Clapeyron slope. -/
theorem log_vapour_pressure_ratio_has_clausius_clapeyron_slope (s t1 q : ℝ) (hs : 0 < s) (ht1 : 0 < t1) (hq : 0 < q) :
    deriv (fun s ↦ q * (1 / t1 - 1 / s)) s = q / s ^ 2 := by
  have hder : HasDerivAt (fun s ↦ q * (1 / t1 - 1 / s)) _ s :=
    (((hasDerivAt_const _ 1).fun_div (hasDerivAt_id' _) (by positivity)).const_sub (1 / t1)).const_mul q
  rw [hder.deriv]
  ring

/-- The derivative of the van Laar Gᴱ/RT with respect to n1 at fixed n2, which is the logarithm of the alcohol's activity coefficient, equals A·(B·n2/(A·n1 + B·n2))². -/
theorem van_laar_log_activity_coefficient_of_alcohol (A B n1 n2 : ℝ) (hA : 0 < A) (hB : 0 < B) (hn1 : 0 < n1) (hn2 : 0 < n2) :
    deriv (fun n1 ↦ A * B * n1 * n2 / (A * n1 + B * n2)) n1 = A * (B * n2 / (A * n1 + B * n2)) ^ 2 := by
  have hder : HasDerivAt (fun n1 ↦ A * B * n1 * n2 / (A * n1 + B * n2)) _ n1 :=
    (((hasDerivAt_id' _).const_mul (A * B)).mul_const n2).fun_div (((hasDerivAt_id' _).const_mul A).add_const (B * n2)) (by positivity)
  rw [hder.deriv]
  field_simp
  ring

/-- The derivative of the van Laar Gᴱ/RT with respect to n2 at fixed n1, which is the logarithm of water's activity coefficient, equals B·(A·n1/(A·n1 + B·n2))². -/
theorem van_laar_log_activity_coefficient_of_water (A B n1 n2 : ℝ) (hA : 0 < A) (hB : 0 < B) (hn1 : 0 < n1) (hn2 : 0 < n2) :
    deriv (fun n2 ↦ A * B * n1 * n2 / (A * n1 + B * n2)) n2 = B * (A * n1 / (A * n1 + B * n2)) ^ 2 := by
  have hder : HasDerivAt (fun n2 ↦ A * B * n1 * n2 / (A * n1 + B * n2)) _ n2 :=
    ((hasDerivAt_id' _).const_mul (A * B * n1)).fun_div (((hasDerivAt_id' _).const_mul B).const_add (A * n1)) (by positivity)
  rw [hder.deriv]
  field_simp
  ring

end FlashPointOfAnAlcoholWater
